import Mathlib

/-!
# Fluorine Density and Utilisation in the Etching of a Tungsten Film

Fluorine atoms remove a tungsten film of exposed area A in a well-mixed chamber of volume V. S is the constant number of F atoms supplied per unit time. At F density n, the film consumes k·A·n atoms per unit time, and pumping and wall recombination together remove L·n. The density nstart belongs to the time t after the supply starts in a chamber free of F atoms, with the full film present. The density nafter belongs to the time t after the film vanishes, which happens at the steady density S/(L + k·A). The utilisation is the fraction of supplied F atoms that the full film consumes. It is inferred as 1 − 1/r from r, the steady density without the film divided by that with the full film. Lb is the value of L after clearing if the uncovered surface changes it.
-/

open Real

namespace FluorineDensityAndUtilisationInThe

/-- With the film present, the density nstart satisfies the balance V·dn/dt = S − (L + k·A)·n. -/
theorem density_with_film_satisfies_balance (k A L S V t nstart : ℝ) (hk : 0 < k) (hA : 0 < A) (hL : 0 < L) (hS : 0 < S) (hV : 0 < V)
    (ht : 0 < t) (enstart : nstart = S / (L + k * A) * (1 - exp ((-(L + k * A)) * t / V))) :
    V * deriv (fun t ↦ S / (L + k * A) * (1 - exp ((-(L + k * A)) * t / V))) t = S - (L + k * A) * nstart := by
  subst enstart
  have hder : HasDerivAt (fun t ↦ S / (L + k * A) * (1 - exp ((-(L + k * A)) * t / V))) _ t :=
    ((((hasDerivAt_id' _).const_mul (-(L + k * A))).div_const V).exp.const_sub 1).const_mul (S / (L + k * A))
  rw [hder.deriv]
  field_simp
  ring

/-- After the film has vanished, the density nafter satisfies the balance V·dn/dt = S − L·n. -/
theorem density_after_clearing_satisfies_balance (k A L S V t nafter : ℝ) (hk : 0 < k) (hA : 0 < A) (hL : 0 < L) (hS : 0 < S) (hV : 0 < V)
    (ht : 0 < t) (enafter : nafter = S / L - (S / L - S / (L + k * A)) * exp ((-L) * t / V)) :
    V * deriv (fun t ↦ S / L - (S / L - S / (L + k * A)) * exp ((-L) * t / V)) t = S - L * nafter := by
  subst enafter
  have hder : HasDerivAt (fun t ↦ S / L - (S / L - S / (L + k * A)) * exp ((-L) * t / V)) _ t :=
    ((((hasDerivAt_id' _).const_mul (-L)).div_const V).exp.const_mul (S / L - S / (L + k * A))).const_sub (S / L)
  rw [hder.deriv]
  field_simp
  ring

/-- At time zero, the expression for the density after clearing equals S/(L + k·A), the steady density with the full film. -/
theorem density_after_clearing_starts_at_film_plateau (k A L S V : ℝ) (hk : 0 < k) (hA : 0 < A) (hL : 0 < L) (hS : 0 < S) (hV : 0 < V) :
    S / L - (S / L - S / (L + k * A)) * exp ((-L) * 0 / V) = S / (L + k * A) := by
  norm_num

/-- The derivative of the inferred utilisation 1 − 1/r with respect to r, multiplied by r and divided by the utilisation, equals 1/(r − 1). -/
theorem relative_sensitivity_of_inferred_utilisation (r : ℝ) (hr : 0 < r) (hne : 1 - 1 / r ≠ 0) (hne1 : r - 1 ≠ 0) :
    r * deriv (fun r ↦ 1 - 1 / r) r / (1 - 1 / r) = 1 / (r - 1) := by
  have hder : HasDerivAt (fun r ↦ 1 - 1 / r) _ r :=
    ((hasDerivAt_const _ 1).fun_div (hasDerivAt_id' _) (by positivity)).const_sub 1
  rw [hder.deriv]
  field_simp
  ring

/-- If the loss coefficient is L with the film and Lb after clearing, the true utilisation minus the inferred one equals (Lb − L)/(L + k·A). -/
theorem utilisation_shortfall_from_changed_loss (k A L Lb : ℝ) (hk : 0 < k) (hA : 0 < A) (hL : 0 < L) (hLb : 0 < Lb) :
    k * A / (L + k * A) - (1 - Lb / (L + k * A)) = (Lb - L) / (L + k * A) := by
  field_simp
  ring

end FluorineDensityAndUtilisationInThe
